import Mathlib

/-!
# Charged Bose gas: plasmon spectrum, energy and depletion integrands, and density response

Spinless charged bosons of mass m and density n move in a rigid neutralising background at zero temperature. Their kinetic energy is ε_k = ħ²k²/2m, V_k is the Fourier-transformed Coulomb repulsion, and the plasma frequency ω_p obeys 2nV_kε_k = (ħω_p)².

The first three theorems are algebraic steps in the Bogoliubov approximation (nearly all bosons condensed, quadratic Hamiltonian), with A_k = ε_k + nV_k and excitation energy E_k = √(A_k² − (nV_k)²). Here x = k/k₀, where ħ²k₀²/2m = ħω_p. In units of ħω_p, ε_k = x² and nV_k = 1/(2x²).

The last two concern the density response to a weak potential of wave number k and frequency ω: χ₀ for free condensed bosons, and χ_λ in the random-phase approximation with the repulsion scaled by λ. There ek = ε_k, w = ħω, b = nV_k and lam = λ.
-/

open Real

namespace ChargedBoseGasPlasmonSpectrumEnergy

/-- For x > 0 and with energies in units of ħω_p, the squared excitation energy A_k² − (nV_k)² equals 1 + x⁴. -/
theorem plasmon_energy_squared (x : ℝ) (hx : 0 < x) :
    (x ^ 2 + 1 / (2 * x ^ 2)) ^ 2 - (1 / (2 * x ^ 2)) ^ 2 = 1 + x ^ 4 := by
  field_simp
  ring

/-- For x > 0 and with energies in units of ħω_p, the term E_k − ε_k − nV_k of the ground-state energy sum, multiplied by −x², equals x⁴ + 1/2 − x²√(1 + x⁴). -/
theorem ground_state_energy_integrand (x : ℝ) (hx : 0 < x) :
    (-x ^ 2) * (√(1 + x ^ 4) - x ^ 2 - 1 / (2 * x ^ 2)) = x ^ 4 + 1 / 2 - x ^ 2 * √(1 + x ^ 4) := by
  field_simp
  ring

/-- For x > 0, the quantity A_k/E_k − 1, which is twice the ground-state occupation of the plane wave k, multiplied by the radial weight x², equals (x⁴ + 1/2)/√(1 + x⁴) − x². -/
theorem depletion_integrand (x : ℝ) (hx : 0 < x) :
    x ^ 2 * ((x ^ 2 + 1 / (2 * x ^ 2)) / √(1 + x ^ 4) - 1) = (x ^ 4 + 1 / 2) / √(1 + x ^ 4) - x ^ 2 := by
  field_simp

/-- For positive ε_k and ħω with ħω ≠ ε_k, the two contributions 1/(ħω − ε_k) and 1/(−ħω − ε_k) to the free response χ₀/n add up to 2ε_k/((ħω)² − ε_k²). -/
theorem free_response_from_two_fourier_components (ek w : ℝ) (hek : 0 < ek) (hw : 0 < w) (hne : w - ek ≠ 0) (hne1 : (-w) - ek ≠ 0)
    (hne2 : w ^ 2 - ek ^ 2 ≠ 0) :
    1 / (w - ek) + 1 / ((-w) - ek) = 2 * ek / (w ^ 2 - ek ^ 2) := by
  field_simp
  ring

/-- With χ₀/n = 2ε_k/((ħω)² − ε_k²), the random-phase response χ_λ/n = (χ₀/n)/(1 − λV_kχ₀) equals 2ε_k/((ħω)² − ε_k² − 2λnV_kε_k), for positive ε_k, nV_k, λ and ħω and nonzero denominators. -/
theorem random_phase_response_closed_form (ek b lam w : ℝ) (hek : 0 < ek) (hb : 0 < b) (hlam : 0 < lam) (hw : 0 < w)
    (hne : 1 - lam * b * 2 * ek / (w ^ 2 - ek ^ 2) ≠ 0) (hne1 : w ^ 2 - ek ^ 2 ≠ 0)
    (hne2 : w ^ 2 - ek ^ 2 - 2 * lam * b * ek ≠ 0) :
    2 * ek / (w ^ 2 - ek ^ 2) / (1 - lam * b * 2 * ek / (w ^ 2 - ek ^ 2)) = 2 * ek / (w ^ 2 - ek ^ 2 - 2 * lam * b * ek) := by
  field_simp

end ChargedBoseGasPlasmonSpectrumEnergy
